import Mathlib

/-!
# Arsenic diffusion from a silicon wafer with rippled emission

A silicon wafer emits arsenic into a stagnant gas layer of height d, which the arsenic crosses by steady diffusion with constant diffusivity D. The gas at the top of the layer is free of arsenic. The position along the wafer is x, and z is the height above its surface, which lies at z = 0. One sinusoidal component of the emission is considered, with the flux A sin(qx), where A is its amplitude and q its wavenumber in x. The corresponding component of the arsenic concentration in the gas is taken as c(x,z) = A sinh(q(d − z)) / (D q cosh(qd)) · sin(qx). The quantities x, q, d, D and A are positive.
-/

open Real

namespace ArsenicDiffusionFromASiliconWafer

/-- At the wafer surface, the diffusive flux −D ∂c/∂z of the concentration component c(x,z) equals the emitted flux A sin(qx). -/
theorem diffusive_flux_at_wafer_eq_emitted_flux (x q d D A : ℝ) (hx : 0 < x) (hq : 0 < q) (hd : 0 < d) (hD : 0 < D) (hA : 0 < A) :
    (-D) * deriv (fun z ↦ A * sinh (q * (d - z)) / (D * q * cosh (q * d)) * sin (q * x)) 0 = A * sin (q * x) := by
  have hder : HasDerivAt (fun z ↦ A * sinh (q * (d - z)) / (D * q * cosh (q * d)) * sin (q * x)) _ 0 :=
    (((((hasDerivAt_id' _).const_sub d).const_mul q).sinh.const_mul A).div_const (D * q * cosh (q * d))).mul_const (sin (q * x))
  rw [hder.deriv]
  field_simp
  ring

/-- At the wafer surface, the concentration component c(x,0) equals A tanh(qd)/(D q) · sin(qx). -/
theorem concentration_at_wafer_eq_tanh_form (x q d D A : ℝ) (hx : 0 < x) (hq : 0 < q) (hd : 0 < d) (hD : 0 < D) (hA : 0 < A) :
    A * sinh (q * (d - 0)) / (D * q * cosh (q * d)) * sin (q * x) = A * tanh (q * d) / (D * q) * sin (q * x) := by
  simp only [Real.sinh_eq, Real.cosh_eq, Real.tanh_eq_sinh_div_cosh]
  field_simp
  ring

end ArsenicDiffusionFromASiliconWafer
